import Mathlib

/-!
# Coarsening of islands by surface diffusion

Spherical caps on a substrate, all with contact angle th (measured through the cap), exchange atoms by steady surface diffusion. Adatom densities are in units of n∞, the equilibrium density for a flat island surface; dn is the diffusivity times n∞. The density is na at a cap's contact line (radius ra) and nl at its cell's rim (radius rl); x is the distance from the cap's axis. For radius of curvature r, na = 1 + 2·gs·om/(kt·r) to first order, with surface energy gs, atomic volume om and thermal energy kt. A cap with r = rc neither grows nor shrinks. For all caps, log(rl/ra) is approximated by lam, its value at r = rc. fth is the cap's share of the full sphere's volume. In self-similar coarsening, y = 3r/(4·rc) and nu = fth·kt·lam·rc³·(drc/dt)/(dn·gs·om²).
-/

open Real

namespace CoarseningOfIslandsBySurfaceDiffusion

/-- For the logarithmic density profile between contact line and cell rim, the number of atoms flowing inward per time through a circle of radius x is 2π·dn·(nl − na)/log(rl/ra). It is the same at every x. -/
theorem inward_flow_of_logarithmic_density_profile (dn x ra rl na nl : ℝ) (hdn : 0 < dn) (hx : 0 < x) (hra : 0 < ra) (hrl : 0 < rl)
    (hna : 0 < na) (hnl : 0 < nl) (hne : log (rl / ra) ≠ 0) :
    2 * π * x * dn * deriv (fun x ↦ na + (nl - na) * log (x / ra) / log (rl / ra)) x = 2 * π * dn * (nl - na) / log (rl / ra) := by
  have hder : HasDerivAt (fun x ↦ na + (nl - na) * log (x / ra) / log (rl / ra)) _ x :=
    (((((hasDerivAt_id' _).div_const ra).log (by positivity)).const_mul (nl - na)).div_const (log (rl / ra))).const_add na
  rw [hder.deriv]
  field_simp

/-- The volume a cap gains per time, with lam as the logarithm, divided by the derivative of the cap volume with respect to r, equals dn·gs·om²/(fth·kt·lam) · (r/rc − 1)/r³. -/
theorem cap_growth_rate_from_volume_gain (r rc th gs om kt dn lam fth : ℝ) (hr : 0 < r) (hrc : 0 < rc) (hth : 0 < th)
    (hgs : 0 < gs) (hom : 0 < om) (hkt : 0 < kt) (hdn : 0 < dn) (hlam : 0 < lam)
    (hne : deriv (fun r ↦ 4 * π / 3 * r ^ 3 * ((2 + cos th) * (1 - cos th) ^ 2 / 4)) r ≠ 0)
    (hne1 : fth * kt * lam ≠ 0) (efth : fth = (2 + cos th) * (1 - cos th) ^ 2 / 4) :
    2 * π * dn * om * (2 * gs * om / kt) * (1 / rc - 1 / r) / lam / deriv (fun r ↦ 4 * π / 3 * r ^ 3 * ((2 + cos th) * (1 - cos th) ^ 2 / 4)) r = dn * gs * om ^ 2 / (fth * kt * lam) * (r / rc - 1) / r ^ 3 := by
  subst efth
  have hder : HasDerivAt (fun r ↦ 4 * π / 3 * r ^ 3 * ((2 + cos th) * (1 - cos th) ^ 2 / 4)) _ r :=
    (((hasDerivAt_id' _).fun_pow 3).const_mul (4 * π / 3)).mul_const ((2 + cos th) * (1 - cos th) ^ 2 / 4)
  rw [hder.deriv]
  field_simp
  ring

/-- For nu = 27/256, the polynomial nu·u⁴ − u + 1 in the scaled radius u = r/rc = 4y/3 equals (1 − y)²(y² + 2y + 3)/3. -/
theorem scaled_radius_polynomial_factors_at_critical_nu (y nu : ℝ) (hy : 0 < y) (enu : nu = 27 / 256) :
    nu * (4 * y / 3) ^ 4 - 4 * y / 3 + 1 = (1 - y) ^ 2 * (y ^ 2 + 2 * y + 3) / 3 := by
  subst enu
  ring

end CoarseningOfIslandsBySurfaceDiffusion
